import Mathlib

/-!
# Squeeze flow of a viscous film between parallel discs

A constant force Fs presses together two rigid, parallel, coaxial discs of radius Rs, at heights 0 and hh. The gap hh closes at speed Vs (minus its time derivative) and is filled with an incompressible Newtonian liquid of constant viscosity ms. The gap is thin, the flow is axisymmetric without slip, and inertia, gravity and surface tension are neglected. r is the distance from the axis, z the height and ζ = z/hh.

The following expressions are taken as given. The one-mode radial velocity is uvel = U·6ζ(1 − ζ), where volume conservation fixes the mean velocity U = r·Vs/(2·hh). The pressure above ambient is p = 3·ms·Vs·(Rs² − r²)/hh³. Lubrication theory gives the radial velocity −hh²/(2·ms)·(dp/dr)·ζ(1 − ζ), with mean −hh²/(12·ms)·dp/dr. Stefan's closing speed is Vs = 2·Fs·hh³/(3π·ms·Rs⁴), and the axial velocity is −Vs·(3ζ² − 2ζ³).
-/

open Real

namespace SqueezeFlowOfAViscousFilm

/-- For the pressure p, the lubrication velocity −hh²/(2·ms)·(dp/dr)·ζ(1 − ζ) equals the one-mode radial velocity uvel. -/
theorem lubrication_velocity_eq_parabolic_mode (r z hh Vs ms Rs uvel : ℝ) (hr : 0 < r) (hz : 0 < z) (hhh : 0 < hh) (hVs : 0 < Vs)
    (hms : 0 < ms) (hRs : 0 < Rs)
    (euvel : uvel = r * Vs / (2 * hh) * 6 * (z / hh) * (1 - z / hh)) :
    (-hh ^ 2) / (2 * ms) * deriv (fun r ↦ 3 * ms * Vs * (Rs ^ 2 - r ^ 2) / hh ^ 3) r * (z / hh) * (1 - z / hh) = uvel := by
  subst euvel
  have hder : HasDerivAt (fun r ↦ 3 * ms * Vs * (Rs ^ 2 - r ^ 2) / hh ^ 3) _ r :=
    ((((hasDerivAt_id' _).fun_pow 2).const_sub (Rs ^ 2)).const_mul (3 * ms * Vs)).div_const (hh ^ 3)
  rw [hder.deriv]
  field_simp
  ring

/-- For the pressure p, the mean lubrication velocity −hh²/(12·ms)·dp/dr equals r·Vs/(2·hh), the value required by volume conservation. -/
theorem lubrication_mean_velocity_eq_volume_conservation_value (r hh Vs ms Rs : ℝ) (hr : 0 < r) (hhh : 0 < hh) (hVs : 0 < Vs) (hms : 0 < ms)
    (hRs : 0 < Rs) :
    (-hh ^ 2) / (12 * ms) * deriv (fun r ↦ 3 * ms * Vs * (Rs ^ 2 - r ^ 2) / hh ^ 3) r = r * Vs / (2 * hh) := by
  have hder : HasDerivAt (fun r ↦ 3 * ms * Vs * (Rs ^ 2 - r ^ 2) / hh ^ 3) _ r :=
    ((((hasDerivAt_id' _).fun_pow 2).const_sub (Rs ^ 2)).const_mul (3 * ms * Vs)).div_const (hh ^ 3)
  rw [hder.deriv]
  field_simp
  ring

/-- With Stefan's closing speed substituted for Vs, the pressure p becomes 2·Fs/(π·Rs²)·(1 − r²/Rs²), which contains neither the gap nor the viscosity. -/
theorem pressure_profile_in_terms_of_force (r hh ms Rs Fs : ℝ) (hr : 0 < r) (hhh : 0 < hh) (hms : 0 < ms) (hRs : 0 < Rs)
    (hFs : 0 < Fs) :
    3 * ms * (2 * Fs * hh ^ 3 / (3 * π * ms * Rs ^ 4)) * (Rs ^ 2 - r ^ 2) / hh ^ 3 = 2 * Fs / (π * Rs ^ 2) * (1 - r ^ 2 / Rs ^ 2) := by
  field_simp

/-- At the upper disc, z = hh, the axial velocity −Vs·(3ζ² − 2ζ³) equals −Vs. -/
theorem axial_velocity_at_upper_disc_eq_neg_closing_speed (hh Vs : ℝ) (hhh : 0 < hh) (hVs : 0 < Vs) :
    (-Vs) * (3 * (hh / hh) ^ 2 - 2 * (hh / hh) ^ 3) = -Vs := by
  field_simp
  ring

end SqueezeFlowOfAViscousFilm
